import Mathlib

/-!
# Schottky barriers from a hybrid functional tuned to the semiconductor gap

At a metal–semiconductor contact, a hybrid functional replaces a fraction of semilocal exchange by Fock exchange. The band edges and the Fermi level are taken as linear in this fraction, with slopes u (valence edge), v (conduction edge) and w (Fermi level). The line-up, the mean electrostatic potential energy of the metal minus that of the semiconductor, has slope r where r appears and is fixed otherwise.

The semilocal calculation gives the hole barrier p0 (Fermi level minus valence edge) and the gap g0. A hybrid calculation at fraction q gives the hole barrier pone and the gap gone. The tuned fraction (g − g0)/(v − u) yields the target gap g, the hole barrier pp and the electron barrier pn (conduction edge minus Fermi level).
-/

open Real

namespace SchottkyBarriersFromAHybridFunctional

/-- The hole barrier and the electron barrier at the tuned exchange fraction add up to the target gap g. -/
theorem tuned_barriers_sum_to_gap (p0 g0 g u v w pn pp : ℝ) (hne : v - u ≠ 0)
    (epn : pn = g0 - p0 + (v - w) * (g - g0) / (v - u))
    (epp : pp = p0 + (w - u) * (g - g0) / (v - u)) :
    pp + pn = g := by
  subst epp epn
  field_simp
  ring

/-- Linear extrapolation in the gap from the semilocal and one hybrid calculation gives the same hole barrier at gap g as the slope formula, in which the line-up slope r is added to the Fermi-level slope w. -/
theorem hole_barrier_from_two_calculations_eq_slope_formula (q p0 g0 g u v w r gone pone : ℝ) (hq : 0 < q) (hne : gone - g0 ≠ 0) (hne1 : v - u ≠ 0)
    (egone : gone = g0 + (v - u) * q) (epone : pone = p0 + (w + r - u) * q) :
    p0 + (pone - p0) * (g - g0) / (gone - g0) = p0 + (w + r - u) * (g - g0) / (v - u) := by
  subst epone egone
  field_simp
  ring

/-- The derivative of the tuned hole barrier with respect to the Fermi-level slope w equals the tuned exchange fraction. -/
theorem deriv_hole_barrier_fermi_slope (p0 g0 g u v w : ℝ) (hne : v - u ≠ 0) :
    deriv (fun w ↦ p0 + (w - u) * (g - g0) / (v - u)) w = (g - g0) / (v - u) := by
  have hder : HasDerivAt (fun w ↦ p0 + (w - u) * (g - g0) / (v - u)) _ w :=
    ((((hasDerivAt_id' _).sub_const u).mul_const (g - g0)).div_const (v - u)).const_add p0
  rw [hder.deriv]
  ring

/-- The derivative of the tuned hole barrier with respect to the valence-edge slope u is −(1 − f) times the tuned exchange fraction, where f = (w − u)/(v − u) is the hole barrier's share of the gap correction. -/
theorem deriv_hole_barrier_valence_slope (p0 g0 g u v w : ℝ) (hne : v - u ≠ 0) :
    deriv (fun u ↦ p0 + (w - u) * (g - g0) / (v - u)) u = (-(1 - (w - u) / (v - u))) * (g - g0) / (v - u) := by
  have hder : HasDerivAt (fun u ↦ p0 + (w - u) * (g - g0) / (v - u)) _ u :=
    ((((hasDerivAt_id' _).const_sub w).mul_const (g - g0)).fun_div ((hasDerivAt_id' _).const_sub v) hne).const_add p0
  rw [hder.deriv]
  field_simp
  ring

/-- The derivative of the tuned hole barrier with respect to the conduction-edge slope v is −f times the tuned exchange fraction, where f = (w − u)/(v − u) is the hole barrier's share of the gap correction. -/
theorem deriv_hole_barrier_conduction_slope (p0 g0 g u v w : ℝ) (hne : v - u ≠ 0) :
    deriv (fun v ↦ p0 + (w - u) * (g - g0) / (v - u)) v = (-(w - u)) / (v - u) * (g - g0) / (v - u) := by
  have hder : HasDerivAt (fun v ↦ p0 + (w - u) * (g - g0) / (v - u)) _ v :=
    ((hasDerivAt_const _ ((w - u) * (g - g0))).fun_div ((hasDerivAt_id' _).sub_const u) hne).const_add p0
  rw [hder.deriv]
  field_simp
  ring

end SchottkyBarriersFromAHybridFunctional
